import Mathlib

/-!
# Energy density of a ferroelectric crystal with coupled polarisation and strain

A ferroelectric crystal changes its point group from 4̄2m to mm2, as KH₂PO₄ does. Its polarisation sp lies along the z axis. The in-plane strain ss is the difference ε_XX − ε_YY of the normal strains along the normals X and Y of the two mirrors of mm2, with ε_XX = ss/2 and ε_YY = −ss/2. The model assumes the energy density fS = sa·sp²/2 + sb·sp⁴/4 + sc·ss²/2 − sh·sp·ss, where sa, sb, sc and sh are constant coefficients and sb, sc and sh are positive. P2 stands for (sh²/sc − sa)/sb, which is the square of the spontaneous polarisation when it is positive.
-/

open Real

namespace EnergyDensityOfAFerroelectricCrystal

/-- The energy density equals a square term in ss − sh·sp/sc plus a square term in sp² − P2, minus the constant sb·P2²/4. -/
theorem energy_density_eq_completed_squares (sa sp ss sb sc sh P2 fS : ℝ) (hsb : 0 < sb) (hsc : 0 < sc) (hsh : 0 < sh)
    (eP2 : P2 = (sh ^ 2 / sc - sa) / sb)
    (efS : fS = sa * sp ^ 2 / 2 + sb * sp ^ 4 / 4 + sc * ss ^ 2 / 2 - sh * sp * ss) :
    fS = sc * (ss - sh * sp / sc) ^ 2 / 2 + sb * (sp ^ 2 - P2) ^ 2 / 4 - sb * P2 ^ 2 / 4 := by
  subst efS eP2
  field_simp
  ring

/-- At a given polarisation sp, the energy density at the strain −sh·sp/sc minus that at the strain sh·sp/sc is 2·sh·sp times the strain sh·sp/sc. -/
theorem energy_density_difference_on_strain_reversal (sa sp sb sc sh : ℝ) (hsb : 0 < sb) (hsc : 0 < sc) (hsh : 0 < sh) :
    sa * sp ^ 2 / 2 + sb * sp ^ 4 / 4 + sc * ((-sh) * sp / sc) ^ 2 / 2 - sh * sp * ((-sh) * sp / sc) - (sa * sp ^ 2 / 2 + sb * sp ^ 4 / 4 + sc * (sh * sp / sc) ^ 2 / 2 - sh * sp * (sh * sp / sc)) = 2 * sh * sp * (sh * sp / sc) := by
  ring

end EnergyDensityOfAFerroelectricCrystal
